import Mathlib

/-!
# Diffusion MTF of a back-illuminated CCD with surface recombination

A thinned CCD is illuminated from the back with a steady stripe pattern of angular spatial frequency k. Electrons are generated at the back surface, z = 0, and diffuse with coefficient Dn through a field-free layer of thickness d. Recombination inside the layer is neglected. The back surface removes electrons with recombination velocity v, and the depletion edge at z = d collects all that arrive, so their excess density is zero there. The amplitude of the modulated generation rate per unit area is g.

The diffusion MTF is the modulation depth of the flux through the depletion edge divided by that of the illumination. With q = k·d and s = v·d/Dn, it is M = (1 + s)/(cosh q + s·sinh q/q).
-/

open Real

namespace DiffusionMtfOfABackIlluminated

/-- For the electron density amplitude g·sinh(k(d − z))/(Dn·k·cosh(kd) + v·sinh(kd)), the diffusive flux amplitude entering the layer at the back surface equals the generation amplitude minus the surface recombination amplitude. -/
theorem density_amplitude_satisfies_back_surface_condition (k d Dn v g : ℝ) (hk : 0 < k) (hd : 0 < d) (hDn : 0 < Dn) (hv : 0 < v) (hg : 0 < g) :
    (-Dn) * deriv (fun z ↦ g * sinh (k * (d - z)) / (Dn * k * cosh (k * d) + v * sinh (k * d))) 0 = g - v * (g * sinh (k * (d - 0)) / (Dn * k * cosh (k * d) + v * sinh (k * d))) := by
  have hder : HasDerivAt (fun z ↦ g * sinh (k * (d - z)) / (Dn * k * cosh (k * d) + v * sinh (k * d))) _ 0 :=
    ((((hasDerivAt_id' _).const_sub d).const_mul k).sinh.const_mul g).div_const (Dn * k * cosh (k * d) + v * sinh (k * d))
  rw [hder.deriv]
  field_simp
  ring

/-- The derivative of ln M with respect to the dimensionless surface recombination s, at fixed q, is (cosh q − sinh q/q)/[(1 + s)(cosh q + s·sinh q/q)]. -/
theorem deriv_log_mtf_wrt_surface_recombination (q s : ℝ) (hq : 0 < q) (hs : 0 < s) :
    deriv (fun s ↦ log ((1 + s) / (cosh q + s * sinh q / q))) s = (cosh q - sinh q / q) / ((1 + s) * (cosh q + s * sinh q / q)) := by
  have hder : HasDerivAt (fun s ↦ log ((1 + s) / (cosh q + s * sinh q / q))) _ s :=
    (((hasDerivAt_id' _).const_add 1).fun_div ((((hasDerivAt_id' _).mul_const (sinh q)).div_const q).const_add (cosh q)) (by positivity)).log (by positivity)
  rw [hder.deriv]
  field_simp
  ring

/-- The negative logarithmic derivative of the diffusion MTF, −q·∂(ln M)/∂q at fixed s, is [q·sinh q + s(cosh q − sinh q/q)]/(cosh q + s·sinh q/q). -/
theorem neg_logarithmic_deriv_mtf_wrt_q (q s : ℝ) (hq : 0 < q) (hs : 0 < s) :
    (-q) * deriv (fun q ↦ log ((1 + s) / (cosh q + s * sinh q / q))) q = (q * sinh q + s * (cosh q - sinh q / q)) / (cosh q + s * sinh q / q) := by
  have hder : HasDerivAt (fun q ↦ log ((1 + s) / (cosh q + s * sinh q / q))) _ q :=
    ((hasDerivAt_const _ (1 + s)).fun_div ((hasDerivAt_id' _).cosh.fun_add (((hasDerivAt_id' _).sinh.const_mul s).fun_div (hasDerivAt_id' _) (by positivity))) (by positivity)).log (by positivity)
  rw [hder.deriv]
  field_simp
  ring

end DiffusionMtfOfABackIlluminated
